import Mathlib

/-!
# Delay of two parallel pull-ups with skewed inputs

Two equal pull-ups charge a constant capacitance C from zero toward the supply voltage Vs. Ideal step inputs activate them at times 0 and s; no other current flows. The delay is the time from the first input until the output reaches Vs/2.

Each active pull-up delivers the constant current Is, so one alone needs ts = C·Vs/(2·Is). With both, the delay is (ts + s)/2 for s < ts and ts otherwise. When circuits with one and two devices are compared, CL is the external load and Cf the capacitance that each device adds.

In a variant, each pull-up is a switched resistor R delivering (Vs − V)/R at output voltage V, and tau = RC. At time t the output is Vs·(1 − exp(−t/tau)) before the second input and Vs·(1 − exp(−(2t − s)/tau)) after it. The theorems take all quantities positive.
-/

open Real

namespace DelayOfTwoParallelPullUps

/-- The time s before the second input plus half of the remainder ts − s equals (ts + s)/2. -/
theorem skew_plus_half_remaining_time (s ts : ℝ) (hs : 0 < s) (hts : 0 < ts) :
    s + (ts - s) / 2 = (ts + s) / 2 := by
  ring

/-- The candidate delay (ts + s)/2 minus the single-input delay ts equals (s − ts)/2. -/
theorem difference_of_candidate_delays (s ts : ℝ) (hs : 0 < s) (hts : 0 < ts) :
    (ts + s) / 2 - ts = (s - ts) / 2 := by
  ring

/-- The delay of two simultaneous devices charging CL + 2·Cf, divided by the delay of one device charging CL + Cf, equals 1/2 + Cf/(2·(CL + Cf)). -/
theorem delay_ratio_with_added_device_capacitance (Is Vs CL Cf : ℝ) (hIs : 0 < Is) (hVs : 0 < Vs) (hCL : 0 < CL) (hCf : 0 < Cf) :
    (CL + 2 * Cf) * Vs / (4 * Is) / ((CL + Cf) * Vs / (2 * Is)) = 1 / 2 + Cf / (2 * (CL + Cf)) := by
  field_simp
  ring

/-- The waveform V(t) = Vs·(1 − exp(−(2t − s)/tau)) satisfies dV/dt = 2·(Vs − V)/tau, the charging equation with both resistors conducting. -/
theorem two_resistor_waveform_satisfies_charging_equation (t s Vs tau : ℝ) (ht : 0 < t) (hs : 0 < s) (hVs : 0 < Vs) (htau : 0 < tau) :
    deriv (fun t ↦ Vs * (1 - exp ((-(2 * t - s)) / tau))) t = 2 * (Vs - Vs * (1 - exp ((-(2 * t - s)) / tau))) / tau := by
  have hder : HasDerivAt (fun t ↦ Vs * (1 - exp ((-(2 * t - s)) / tau))) _ t :=
    (((((hasDerivAt_id' _).const_mul 2).sub_const s).fun_neg.div_const tau).exp.const_sub 1).const_mul Vs
  rw [hder.deriv]
  ring

/-- At the second input, t = s, the two-resistor waveform has the same value as the one-resistor waveform, Vs·(1 − exp(−s/tau)). -/
theorem resistor_waveforms_agree_at_second_input (s Vs tau : ℝ) (hs : 0 < s) (hVs : 0 < Vs) (htau : 0 < tau) :
    Vs * (1 - exp ((-(2 * s - s)) / tau)) = Vs * (1 - exp ((-s) / tau)) := by
  ring

end DelayOfTwoParallelPullUps
